import Mathlib

/-!
# Screened donor trial state and Thomas-Fermi screening at zero temperature

An electron of mass m in an isotropic parabolic band with spin degeneracy two and permittivity ε has the potential energy −e² exp(−qr)/(4πεr) near a donor. The units are the length a = 4πεħ²/(me²) and the energy R = ħ²/(2ma²).

In the trial state exp(−xr/a), x is the dimensionless decay rate, and s = qa is the dimensionless screening parameter. The trial energy is R[x² − 8x³/(2x + s)²], which is negative exactly when (2x + s)² < 8x.

The screening follows the Thomas-Fermi relation q² = (e²/ε) ∂n/∂μ, with n the density of free electrons and μ their chemical potential. At zero temperature, y = μ/R is the Fermi energy in units of R, √y = k_F a with the Fermi wave number k_F, and na³ = (√y)³/(3π²). In these units q²a² is 8π times the derivative of na³ with respect to y.
-/

open Real

namespace ScreenedDonorTrialStateAndThomas

/-- The denominator (2x + s)² in the trial energy equals the square (2x − s)² plus 8xs, for positive decay rate x and screening parameter s. -/
theorem trial_energy_denominator_eq_square_add_screening_term (x s : ℝ) (hx : 0 < x) (hs : 0 < s) :
    (2 * x + s) ^ 2 = (2 * x - s) ^ 2 + 8 * x * s := by
  ring

/-- For the electron gas at zero temperature, 8π times the derivative of the dimensionless density (√y)³/(3π²) with respect to the reduced Fermi energy y > 0 equals 4√y/π. This is the Thomas-Fermi value of q²a². -/
theorem thomas_fermi_screening_at_zero_temperature (y : ℝ) (hy : 0 < y) :
    8 * π * deriv (fun y ↦ (√y) ^ 3 / (3 * π ^ 2)) y = 4 * √y / π := by
  have hder : HasDerivAt (fun y ↦ (√y) ^ 3 / (3 * π ^ 2)) _ y :=
    (((hasDerivAt_id' _).sqrt (by positivity)).fun_pow 3).div_const (3 * π ^ 2)
  rw [hder.deriv]
  field_simp
  ring

end ScreenedDonorTrialStateAndThomas
